import Mathlib

/-!
# Shape and volume of a diamond crystal growing from a finite seed

A diamond crystal is bounded by {100} and {111} planes advancing at constant speeds v₁₀₀ and v₁₁₁; al = √3·v₁₀₀/v₁₁₁. Their distances from the centre are adist and bdist; the shape parameter is Ashape = √3·adist/bdist. The seed has {100} distance az and shape parameter Az. After a {100} advance u (or dz), adist = az+u and bdist = √3·az/Az+√3·u/al; ep is az divided by this advance.

When positive, ells = 3·adist−√3·bdist is the length cut along each edge from a cube corner, and tips = √3·bdist−adist is the height cut from an octahedron tip. For a cube with cut corners (0 ≤ ells ≤ adist), the volume is 8·adist³−4·ells³/3, and Scub and Soct are the total {100} and {111} areas. Abbreviations: ps = al/Az, ks = 3(1−1/al), k0s = 3(1−1/Az), Ds = 8−4·ks³/3.
-/

open Real

namespace ShapeAndVolumeOfADiamond

/-- The cut length at a cube corner is 3·adist·(1 − 1/Ashape). -/
theorem corner_cut_from_shape_parameter (al Az az u adist bdist Ashape ells : ℝ) (hal : 0 < al) (hAz : 0 < Az) (haz : 0 < az)
    (hu : 0 < u) (eadist : adist = az + u) (ebdist : bdist = √3 * az / Az + √3 * u / al)
    (eAshape : Ashape = √3 * adist / bdist) (eells : ells = 3 * adist - √3 * bdist) :
    ells = 3 * adist * (1 - 1 / Ashape) := by
  subst eells eAshape ebdist eadist
  field_simp
  rw [Real.sq_sqrt (by positivity)]
  ring

/-- The cut height at an octahedron tip is adist·(3/Ashape − 1). -/
theorem tip_cut_from_shape_parameter (al Az az u adist bdist Ashape tips : ℝ) (hal : 0 < al) (hAz : 0 < Az) (haz : 0 < az)
    (hu : 0 < u) (eadist : adist = az + u) (ebdist : bdist = √3 * az / Az + √3 * u / al)
    (eAshape : Ashape = √3 * adist / bdist) (etips : tips = √3 * bdist - adist) :
    tips = adist * (3 / Ashape - 1) := by
  subst etips eAshape ebdist eadist
  field_simp
  rw [Real.sq_sqrt (by positivity)]
  ring

/-- For a crystal grown from a point, the shape parameter equals the growth parameter al at every positive advance u. -/
theorem point_start_shape_equals_growth_parameter (al Az u : ℝ) (hal : 0 < al) (hAz : 0 < Az) (hu : 0 < u)
    (hne : √3 * 0 / Az + √3 * u / al ≠ 0) :
    √3 * (0 + u) / (√3 * 0 / Az + √3 * u / al) = al := by
  field_simp
  ring

/-- For growth from a finite seed, 1/Ashape is the weighted mean of 1/Az and 1/al, with weights az and u. -/
theorem inverse_shape_parameter_is_weighted_mean (al Az az u adist bdist Ashape : ℝ) (hal : 0 < al) (hAz : 0 < Az) (haz : 0 < az)
    (hu : 0 < u) (eadist : adist = az + u) (ebdist : bdist = √3 * az / Az + √3 * u / al)
    (eAshape : Ashape = √3 * adist / bdist) :
    1 / Ashape = (az / Az + u / al) / (az + u) := by
  subst eAshape ebdist eadist
  field_simp

/-- For a seed with {100} distance ep·u, the shape parameter after an advance u is al·(1 + ep)/(1 + ps·ep). -/
theorem shape_parameter_from_relative_seed_size (al Az ep u ps : ℝ) (hal : 0 < al) (hAz : 0 < Az) (hep : 0 < ep) (hu : 0 < u)
    (eps : ps = al / Az) :
    √3 * (ep * u + u) / (√3 * (ep * u) / Az + √3 * u / al) = al * (1 + ep) / (1 + ps * ep) := by
  subst eps
  field_simp
  ring

/-- The relative deviation of the shape parameter from its point-start value al is exactly (1 − ps)·ep/(1 + ps·ep). -/
theorem relative_deviation_of_shape_parameter (al Az ep u ps : ℝ) (hal : 0 < al) (hAz : 0 < Az) (hep : 0 < ep) (hu : 0 < u)
    (eps : ps = al / Az) :
    √3 * (ep * u + u) / (√3 * (ep * u) / Az + √3 * u / al) / al - 1 = (1 - ps) * ep / (1 + ps * ep) := by
  subst eps
  field_simp
  ring

/-- At fixed advance u, the derivative of the shape parameter with respect to ep at ep = 0, divided by al, is 1 − al/Az. -/
theorem first_order_seed_correction_to_shape_parameter (al Az u : ℝ) (hal : 0 < al) (hAz : 0 < Az) (hu : 0 < u)
    (hne : √3 * (0 * u) / Az + √3 * u / al ≠ 0) :
    deriv (fun ep ↦ √3 * (ep * u + u) / (√3 * (ep * u) / Az + √3 * u / al)) 0 / al = 1 - al / Az := by
  have hder : HasDerivAt (fun ep ↦ √3 * (ep * u + u) / (√3 * (ep * u) / Az + √3 * u / al)) _ 0 :=
    ((((hasDerivAt_id' _).mul_const u).add_const u).const_mul (√3)).fun_div (((((hasDerivAt_id' _).mul_const u).const_mul (√3)).div_const Az).add_const (√3 * u / al)) (by positivity)
  rw [hder.deriv]
  field_simp
  ring

/-- The cut length at a cube corner is k0s·az + ks·u, linear in the {100} advance u. -/
theorem corner_cut_linear_in_advance (al Az az u adist bdist ells k0s ks : ℝ) (hal : 0 < al) (hAz : 0 < Az) (haz : 0 < az)
    (hu : 0 < u) (eadist : adist = az + u) (ebdist : bdist = √3 * az / Az + √3 * u / al)
    (eells : ells = 3 * adist - √3 * bdist) (ek0s : k0s = 3 * (1 - 1 / Az))
    (eks : ks = 3 * (1 - 1 / al)) :
    ells = k0s * az + ks * u := by
  subst eks ek0s eells ebdist eadist
  field_simp
  rw [Real.sq_sqrt (by positivity)]
  ring

/-- The cut height at an octahedron tip is (2 − k0s)·az + (2 − ks)·u, linear in the {100} advance u. -/
theorem tip_cut_linear_in_advance (al Az az u k0s ks adist bdist tips : ℝ) (hal : 0 < al) (hAz : 0 < Az) (haz : 0 < az)
    (hu : 0 < u) (ek0s : k0s = 3 * (1 - 1 / Az)) (eks : ks = 3 * (1 - 1 / al))
    (eadist : adist = az + u) (ebdist : bdist = √3 * az / Az + √3 * u / al)
    (etips : tips = √3 * bdist - adist) :
    tips = (2 - k0s) * az + (2 - ks) * u := by
  subst etips ebdist eadist eks ek0s
  field_simp
  rw [Real.sq_sqrt (by positivity)]
  ring

/-- The volume expression for a cube with cut corners has derivative Scub + (√3/al)·Soct with respect to u, where Scub = 24·adist² − 12·ells² and Soct = 4√3·ells². Each facet family contributes its area times its speed relative to v₁₀₀. -/
theorem volume_derivative_is_speed_weighted_area_sum (al Az az u adist bdist ells Scub Soct : ℝ) (hal : 0 < al) (hAz : 0 < Az) (haz : 0 < az)
    (hu : 0 < u) (eadist : adist = az + u) (ebdist : bdist = √3 * az / Az + √3 * u / al)
    (eells : ells = 3 * adist - √3 * bdist) (eScub : Scub = 24 * adist ^ 2 - 12 * ells ^ 2)
    (eSoct : Soct = 4 * √3 * ells ^ 2) :
    deriv (fun u ↦ 8 * (az + u) ^ 3 - 4 * (3 * (az + u) - √3 * (√3 * az / Az + √3 * u / al)) ^ 3 / 3) u = Scub + √3 / al * Soct := by
  subst eSoct eScub eells ebdist eadist
  have hder : HasDerivAt (fun u ↦ 8 * (az + u) ^ 3 - 4 * (3 * (az + u) - √3 * (√3 * az / Az + √3 * u / al)) ^ 3 / 3) _ u :=
    ((((hasDerivAt_id' _).const_add az).fun_pow 3).const_mul 8).fun_sub (((((((hasDerivAt_id' _).const_add az).const_mul 3).fun_sub (((((hasDerivAt_id' _).const_mul (√3)).div_const al).const_add (√3 * az / Az)).const_mul (√3))).fun_pow 3).const_mul 4).div_const 3)
  rw [hder.deriv]
  ring

/-- For a seed with {100} distance ep·dz, the volume expression for a cube with cut corners at advance dz, minus its value for the seed, is dz³·[Ds + (24 − 4·ks²·k0s)·ep + (24 − 4·ks·k0s²)·ep²]. -/
theorem grown_volume_quadratic_in_relative_seed_size (al Az dz ep ks Ds k0s : ℝ) (hal : 0 < al) (hAz : 0 < Az) (hdz : 0 < dz) (hep : 0 < ep)
    (eks : ks = 3 * (1 - 1 / al)) (eDs : Ds = 8 - 4 * ks ^ 3 / 3)
    (ek0s : k0s = 3 * (1 - 1 / Az)) :
    8 * (ep * dz + dz) ^ 3 - 4 * (3 * (ep * dz + dz) - √3 * (√3 * (ep * dz) / Az + √3 * dz / al)) ^ 3 / 3 - (8 * (ep * dz + 0) ^ 3 - 4 * (3 * (ep * dz + 0) - √3 * (√3 * (ep * dz) / Az + √3 * 0 / al)) ^ 3 / 3) = dz ^ 3 * (Ds + (24 - 4 * ks ^ 2 * k0s) * ep + (24 - 4 * ks * k0s ^ 2) * ep ^ 2) := by
  subst ek0s eDs eks
  field_simp
  rw [Real.sq_sqrt (by positivity)]
  ring

end ShapeAndVolumeOfADiamond
